import Mathlib

/-!
# Atom–photon bound state at a photonic band edge: residue and continuum weight

An initially excited two-level emitter of frequency ω₀ couples, in rotating-wave form, to an empty, lossless photonic band with a parabolic lower edge ω_c. The spectral density is S(ω) = β^(3/2)/(π√(ω − ω_c)) in the band, where the frequency β > 0 measures the coupling. Below the edge the self-energy is Σ(E) = −β^(3/2)/√(ω_c − E). The excited-state amplitude consists of a bound-state pole at frequency E, with residue Z = 1/(1 − dΣ/dE), and a continuum part with weight ρ(ω) = S/((ω − ω₀)² + π²S²).

In the theorems, bb is β, dl is the binding frequency δ = ω_c − E (so d/dδ = −d/dE), and Dd is the scaled detuning D = (ω₀ − ω_c)/β. The variable u > 0 parametrises the band by ω = ω_c + βu², so that S = β/(πu), ω − ω₀ = βu² − βD and dω/du = 2βu.
-/

open Real

namespace AtomPhotonBoundStateAtA

/-- For δ > 0 and β > 0, one plus the derivative of the self-energy −β^(3/2)/√δ with respect to δ equals 1 + β^(3/2)/(2δ^(3/2)). At the bound state this expression is the inverse residue 1/Z. -/
theorem inverse_residue_from_self_energy_derivative (dl bb : ℝ) (hdl : 0 < dl) (hbb : 0 < bb) :
    1 + deriv (fun dl ↦ (-(√bb) ^ 3) / √dl) dl = 1 + (√bb) ^ 3 / (2 * (√dl) ^ 3) := by
  have hder : HasDerivAt (fun dl ↦ (-(√bb) ^ 3) / √dl) _ dl :=
    (hasDerivAt_const _ (-(√bb) ^ 3)).fun_div ((hasDerivAt_id' _).sqrt (by positivity)) (by positivity)
  rw [hder.deriv]
  ring

/-- For u > 0, β > 0 and nonzero denominators, the continuum weight ρ at ω = ω_c + βu², multiplied by dω/du = 2βu, equals (2/π)u²/(1 + u²(u² − D)²). -/
theorem continuum_weight_in_scaled_variable (Dd u bb : ℝ) (hu : 0 < u) (hbb : 0 < bb)
    (hne : (bb * u ^ 2 - bb * Dd) ^ 2 + (bb / u) ^ 2 ≠ 0)
    (hne1 : 1 + u ^ 2 * (u ^ 2 - Dd) ^ 2 ≠ 0) :
    2 * bb * u * (bb / (π * u)) / ((bb * u ^ 2 - bb * Dd) ^ 2 + (bb / u) ^ 2) = 2 / π * u ^ 2 / (1 + u ^ 2 * (u ^ 2 - Dd) ^ 2) := by
  field_simp
  ring

end AtomPhotonBoundStateAtA
